import Mathlib

/-!
# Tilt energy and flip barrier of a Ge(100) surface dimer

A symmetric dimer on a clean Ge(100) surface is modelled by two orthonormal dangling-bond orbitals, on atoms A and B. Two non-interacting electrons of opposite spin share one normalised orbital with amplitudes a on A and b on B, in phase. The tilt th, in radians, raises the level of A by lam·th and lowers that of B by lam·th. The π coupling enters as the matrix element −tc, independent of th, and the elastic energy is kel·th²/2. The charge imbalance is q = |b|² − |a|², and u = √(1 − q²). The energy Sv stands for 2·lam²/kel. For Sv > tc the dimer is buckled, and (Sv − tc)²/Sv is the barrier for flipping the tilt through the flat state.
-/

open Real

namespace TiltEnergyAndFlipBarrierOf

/-- The level-shift energy of the two electrons plus the elastic energy equals a square in the tilt, centred at 2·lam·q/kel, minus (2·lam²/kel)·q². -/
theorem level_shift_plus_elastic_energy_eq_square_in_tilt (lam kel th q : ℝ) (hlam : 0 < lam) (hkel : 0 < kel) (hth : 0 < th) (hq : 0 < q) :
    (-2) * lam * th * q + kel * th ^ 2 / 2 = kel / 2 * (th - 2 * lam * q / kel) ^ 2 - 2 * lam ^ 2 / kel * q ^ 2 := by
  field_simp
  ring

/-- The dimer energy at the relaxed tilt, −2·tc·u − Sv·(1 − u²), equals a square in u centred at tc/Sv, plus the constant −Sv − tc²/Sv. -/
theorem relaxed_energy_eq_square_in_u (tc Sv u : ℝ) (htc : 0 < tc) (hSv : 0 < Sv) (hu : 0 < u) :
    (-2) * tc * u - Sv * (1 - u ^ 2) = Sv * (u - tc / Sv) ^ 2 - Sv - tc ^ 2 / Sv := by
  field_simp
  ring

/-- The derivative of the barrier expression (Sv − tc)²/Sv with respect to the coupling tc, at fixed Sv, is −2·(Sv − tc)/Sv. -/
theorem deriv_flip_barrier_wrt_coupling (tc Sv : ℝ) (htc : 0 < tc) (hSv : 0 < Sv) :
    deriv (fun tc ↦ (Sv - tc) ^ 2 / Sv) tc = (-2) * (Sv - tc) / Sv := by
  have hder : HasDerivAt (fun tc ↦ (Sv - tc) ^ 2 / Sv) _ tc :=
    (((hasDerivAt_id' _).const_sub Sv).fun_pow 2).div_const Sv
  rw [hder.deriv]
  ring

end TiltEnergyAndFlipBarrierOf
